import Mathlib

/-!
# Three electrons in a thin spherical shell: trial angles and sums of radii

Three electrons with Coulomb repulsion (atomic units) have a spherical density, their charge spread uniformly in radius over a thin layer of mean radius R and thickness εR. An electron at radius R(1+u) has coordinate q, the electron number inside that radius, so u = ε(q/3−1/2). S is the sum of the three u.

Two distributions of radii reproduce this density: the Seidl–Gori-Giorgi–Savin (SGS) plan and a constant-sum plan. Each gives the three q as functions of t, uniform on (0,1).

In a plane through the centre, each electron pair subtends an angle 2π/3+φ, and w is the remaining electron's u minus the mean u. To second order in ε, the angle-dependent repulsion, in units of 1/R, is a sum of three terms 5φ²/(24√3)−wφ/12. At this order, the plans' average repulsions, minimised over directions, differ only through the average of S².
-/

open Real

namespace ThreeElectronsInAThinSpherical

/-- At the trial angle deviation φ = √3·w/5, the second-order repulsion term 5φ²/(24√3) − wφ/12 equals −√3·w²/120. -/
theorem angular_term_at_trial_angle (w : ℝ) :
    5 * (√3 * w / 5) ^ 2 / (24 * √3) - w * (√3 * w / 5) / 12 = (-√3) * w ^ 2 / 120 := by
  field_simp
  ring

/-- For the SGS coordinates q = t, 2 − t, 2 + t, the scaled sum of radial displacements S/ε, which is the sum of the three q divided by 3, minus 3/2, equals (2t − 1)/6. -/
theorem sgs_sum_of_radial_displacements (t : ℝ) (ht : 0 < t) :
    (t + (2 - t) + (2 + t)) / 3 - 3 / 2 = (2 * t - 1) / 6 := by
  ring

/-- The coordinates q = t, t + 3/2, 3 − 2t, which the constant-sum plan uses for 0 < t < 1/2, add up to 9/2 independently of t. -/
theorem coordinate_sum_constant_on_first_branch (t : ℝ) (ht : 0 < t) :
    t + (t + 3 / 2) + (3 - 2 * t) = 9 / 2 := by
  ring

/-- The coordinates q = t, t + 1/2, 4 − 2t, which the constant-sum plan uses for 1/2 < t < 1, add up to 9/2 independently of t. -/
theorem coordinate_sum_constant_on_second_branch (t : ℝ) (ht : 0 < t) :
    t + (t + 1 / 2) + (4 - 2 * t) = 9 / 2 := by
  ring

end ThreeElectronsInAThinSpherical
